import Mathlib

/-!
# Overlap matrix of a mixed basis: zone-average prefactor and error in the Schur complement

A crystal's mixed basis consists of orthonormal plane waves up to a cutoff and one normalized Bloch sum of an atom-centred orbital confined to non-overlapping spheres. Their overlaps b satisfy |b|² = (16π²/Ω)|Yₗₘ|²F², where Ω is the primitive cell volume, Yₗₘ the orbital's spherical harmonic and F its radial Bessel transform. The Schur complement of the overlap matrix's plane-wave block, δ = 1 − Σ|b|² (summed below the cutoff), is the orbital's squared norm above the cutoff. Averaging δ over the Brillouin zone involves dividing by the zone volume (2π)³/Ω.

In the first theorem, z is the cell volume Ω. In the second, dl is δ and z is a relative error ε > 0: every overlap b is multiplied by 1 + ε while the matrix diagonal stays 1, so the Schur complement becomes 1 − (1 + ε)²(1 − δ).
-/

open Real

namespace OverlapMatrixOfAMixedBasis

/-- The inverse Brillouin-zone volume Ω/(2π)³ times the prefactor 16π²/Ω of the squared overlaps equals 2/π, for any positive cell volume Ω. -/
theorem zone_average_prefactor_eq_two_div_pi (z : ℝ) (hz : 0 < z) :
    z / (2 * π) ^ 3 * 16 * π ^ 2 / z = 2 / π := by
  field_simp
  ring

/-- For positive ε and δ, the Schur complement 1 − (1 + ε)²(1 − δ), obtained by subtraction from overlaps scaled by 1 + ε, differs from δ by the relative amount −(2ε + ε²)(1 − δ)/δ. -/
theorem relative_change_of_schur_complement_under_scaled_overlaps (z dl : ℝ) (hz : 0 < z) (hdl : 0 < dl) :
    (1 - (1 + z) ^ 2 * (1 - dl) - dl) / dl = (-(2 * z + z ^ 2)) * (1 - dl) / dl := by
  ring

end OverlapMatrixOfAMixedBasis
